import Mathlib

/-!
# Body effect and the high level of an NMOS pass transistor

An NMOS switch with gate potential vg and substrate potential −bb charges a capacitor. The output, at potential x, is the source. For a long, uniformly doped channel the threshold is taken to be vt + gg·(√(x + bb + ps) − √ps), where vt is the threshold at zero source-body voltage, gg the body coefficient and ps twice the bulk Fermi potential. The overdrive fs is vg − x minus this threshold, and its zero is the high level V_H of the output.

With the constant Ks = vg − vt + bb + ps + gg·√ps, the quantity u = √(V_H + bb + ps) obeys u² + gg·u = Ks. The symbol kk is Ks treated as an independent variable, and uk is the corresponding positive root u. The theorems take vg, vt, bb, ps, gg, x and kk positive.
-/

open Real

namespace BodyEffectAndTheHighLevel

/-- The overdrive at source potential x equals Ks − (x + bb + ps) − gg·√(x + bb + ps), a quadratic expression in √(x + bb + ps). -/
theorem overdrive_as_quadratic_in_square_root (vg vt bb ps gg x Ks fs : ℝ) (hvg : 0 < vg) (hvt : 0 < vt) (hbb : 0 < bb) (hps : 0 < ps)
    (hgg : 0 < gg) (hx : 0 < x) (eKs : Ks = vg - vt + bb + ps + gg * √ps)
    (efs : fs = vg - x - vt - gg * (√(x + bb + ps) - √ps)) :
    fs = Ks - (x + bb + ps) - gg * √(x + bb + ps) := by
  subst efs eKs
  ring

/-- At fixed gate potential, substrate bias and device parameters, the derivative of the overdrive with respect to the source potential x is −(1 + gg/(2√(x + bb + ps))). -/
theorem overdrive_derivative_wrt_source_potential (vg vt bb ps gg x : ℝ) (hvg : 0 < vg) (hvt : 0 < vt) (hbb : 0 < bb) (hps : 0 < ps)
    (hgg : 0 < gg) (hx : 0 < x) :
    deriv (fun x ↦ vg - x - vt - gg * (√(x + bb + ps) - √ps)) x = -(1 + gg / (2 * √(x + bb + ps))) := by
  have hder : HasDerivAt (fun x ↦ vg - x - vt - gg * (√(x + bb + ps) - √ps)) _ x :=
    (((hasDerivAt_id' _).const_sub vg).sub_const vt).fun_sub ((((((hasDerivAt_id' _).add_const bb).add_const ps).sqrt (by positivity)).sub_const (√ps)).const_mul gg)
  rw [hder.deriv]
  ring

/-- At fixed body coefficient gg, the root uk = √(kk + gg²/4) − gg/2 of the high-level quadratic has derivative 1/(2·uk + gg) with respect to kk. -/
theorem positive_root_derivative_wrt_quadratic_constant (gg kk uk : ℝ) (hgg : 0 < gg) (hkk : 0 < kk) (hne : 2 * uk + gg ≠ 0)
    (euk : uk = √(kk + gg ^ 2 / 4) - gg / 2) :
    deriv (fun kk ↦ √(kk + gg ^ 2 / 4) - gg / 2) kk = 1 / (2 * uk + gg) := by
  subst euk
  have hder : HasDerivAt (fun kk ↦ √(kk + gg ^ 2 / 4) - gg / 2) _ kk :=
    (((hasDerivAt_id' _).add_const (gg ^ 2 / 4)).sqrt (by positivity)).sub_const (gg / 2)
  rw [hder.deriv]
  ring

end BodyEffectAndTheHighLevel
